import Mathlib

/-!
# Numerators of the Hönl–London factors for a perpendicular band

Consider a perpendicular electric dipole band (ΔΛ = +1) of a linear molecule in singlet states. J is the lower level's rotational quantum number and k = Λ its axial electronic angular momentum in units of ħ; the theorems assume both positive. N1 = J(J+1).

The Hönl–London factor of a branch is 2J+1 times the weight of total angular momentum J' = J+1 (R), J (Q) or J−1 (P) in the product state |J k⟩|1 1⟩. The scalar product X of these two angular momenta, of sizes J and 1, has the respective eigenvalues J, −1 and −(J+1). Taken as given are its mean ⟨X⟩ = k, its second moment m2 = ⟨X²⟩ = (N1 + k² − k)/2, and the weights

R: ⟨(X+1)(X+J+1)⟩/[(J+1)(2J+1)],
Q: (N1 − ⟨X⟩ − ⟨X²⟩)/N1,
P: ⟨(X−J)(X+1)⟩/[J(2J+1)].

The theorems factorise the three numerators.
-/

open Real

namespace NumeratorsOfTheHNlLondon

/-- The numerator of the R-branch weight, ⟨(X+1)(X+J+1)⟩ written out as m2 + (J+2)k + J + 1, equals (J+k+1)(J+k+2)/2. -/
theorem r_branch_numerator_factorises (J k N1 m2 : ℝ) (hJ : 0 < J) (hk : 0 < k) (eN1 : N1 = J * (J + 1))
    (em2 : m2 = (N1 + k ^ 2 - k) / 2) :
    m2 + (J + 2) * k + J + 1 = (J + k + 1) * (J + k + 2) / 2 := by
  subst em2 eN1
  ring

/-- The numerator of the Q-branch weight, N1 − k − m2, equals (J−k)(J+k+1)/2. -/
theorem q_branch_numerator_factorises (J k N1 m2 : ℝ) (hJ : 0 < J) (hk : 0 < k) (eN1 : N1 = J * (J + 1))
    (em2 : m2 = (N1 + k ^ 2 - k) / 2) :
    N1 - k - m2 = (J - k) * (J + k + 1) / 2 := by
  subst em2 eN1
  ring

/-- The numerator of the P-branch weight, ⟨(X−J)(X+1)⟩ written out as m2 + (1−J)k − J, equals (J−k)(J−k−1)/2. -/
theorem p_branch_numerator_factorises (J k N1 m2 : ℝ) (hJ : 0 < J) (hk : 0 < k) (eN1 : N1 = J * (J + 1))
    (em2 : m2 = (N1 + k ^ 2 - k) / 2) :
    m2 + (1 - J) * k - J = (J - k) * (J - k - 1) / 2 := by
  subst em2 eN1
  ring

end NumeratorsOfTheHNlLondon
